import Mathlib

/-!
# Row sums of the Christiansen matrix for catalytic cycles of three and four forms

A catalytic site passes through three or four forms in a single unbranched cycle. Step i converts form i into the next form, and the last step leads back to form 1. Its forward and reverse pseudo-first-order rate coefficients are ai and bi (a1, b1 and so on), all constant and taken as positive. In the steady state all steps share one net rate per unit area, r, here taken as positive. x1 is the number of sites in form 1 per unit area.

S1 and Q1 to Q4 are row sums of the Christiansen matrix. For three forms, S1 = a2·a3 + b1·a3 + b1·b2. For four forms, Q1 = a2·a3·a4 + b1·a3·a4 + b1·b2·a4 + b1·b2·b3, and Q2, Q3 and Q4 follow by raising all indices cyclically.
-/

open Real

namespace RowSumsOfTheChristiansenMatrix

/-- For three forms, the expression for x1 obtained by substituting the steady-state relations of steps 1, 2 and 3 into one another equals a term in r with the row sum S1 plus a term in x1. The coefficient of x1 is the product of the reverse coefficients divided by the product of the forward ones. -/
theorem three_form_substitution_around_cycle (a1 a2 a3 b1 b2 b3 r x1 S1 : ℝ) (ha1 : 0 < a1) (ha2 : 0 < a2) (ha3 : 0 < a3)
    (hb1 : 0 < b1) (hb2 : 0 < b2) (hb3 : 0 < b3) (hr : 0 < r) (hx1 : 0 < x1)
    (eS1 : S1 = a2 * a3 + b1 * a3 + b1 * b2) :
    r / a1 + b1 / a1 * (r / a2 + b2 / a2 * (r / a3 + b3 / a3 * x1)) = r * S1 / (a1 * a2 * a3) + b1 * b2 * b3 / (a1 * a2 * a3) * x1 := by
  subst eS1
  field_simp
  ring

/-- For step 1 of the four-form cycle, a1·Q1 minus b1·Q2 equals the product of all forward coefficients minus the product of all reverse coefficients. -/
theorem four_form_row_sum_identity_step_one (a1 a2 a3 a4 b1 b2 b3 b4 Q1 Q2 : ℝ) (ha1 : 0 < a1) (ha2 : 0 < a2) (ha3 : 0 < a3)
    (ha4 : 0 < a4) (hb1 : 0 < b1) (hb2 : 0 < b2) (hb3 : 0 < b3) (hb4 : 0 < b4)
    (eQ1 : Q1 = a2 * a3 * a4 + b1 * a3 * a4 + b1 * b2 * a4 + b1 * b2 * b3)
    (eQ2 : Q2 = a3 * a4 * a1 + b2 * a4 * a1 + b2 * b3 * a1 + b2 * b3 * b4) :
    a1 * Q1 - b1 * Q2 = a1 * a2 * a3 * a4 - b1 * b2 * b3 * b4 := by
  subst eQ2 eQ1
  ring

/-- For step 2 of the four-form cycle, a2·Q2 minus b2·Q3 equals the product of all forward coefficients minus the product of all reverse coefficients. -/
theorem four_form_row_sum_identity_step_two (a1 a2 a3 a4 b1 b2 b3 b4 Q2 Q3 : ℝ) (ha1 : 0 < a1) (ha2 : 0 < a2) (ha3 : 0 < a3)
    (ha4 : 0 < a4) (hb1 : 0 < b1) (hb2 : 0 < b2) (hb3 : 0 < b3) (hb4 : 0 < b4)
    (eQ2 : Q2 = a3 * a4 * a1 + b2 * a4 * a1 + b2 * b3 * a1 + b2 * b3 * b4)
    (eQ3 : Q3 = a4 * a1 * a2 + b3 * a1 * a2 + b3 * b4 * a2 + b3 * b4 * b1) :
    a2 * Q2 - b2 * Q3 = a1 * a2 * a3 * a4 - b1 * b2 * b3 * b4 := by
  subst eQ3 eQ2
  ring

/-- For step 3 of the four-form cycle, a3·Q3 minus b3·Q4 equals the product of all forward coefficients minus the product of all reverse coefficients. -/
theorem four_form_row_sum_identity_step_three (a1 a2 a3 a4 b1 b2 b3 b4 Q3 Q4 : ℝ) (ha1 : 0 < a1) (ha2 : 0 < a2) (ha3 : 0 < a3)
    (ha4 : 0 < a4) (hb1 : 0 < b1) (hb2 : 0 < b2) (hb3 : 0 < b3) (hb4 : 0 < b4)
    (eQ3 : Q3 = a4 * a1 * a2 + b3 * a1 * a2 + b3 * b4 * a2 + b3 * b4 * b1)
    (eQ4 : Q4 = a1 * a2 * a3 + b4 * a2 * a3 + b4 * b1 * a3 + b4 * b1 * b2) :
    a3 * Q3 - b3 * Q4 = a1 * a2 * a3 * a4 - b1 * b2 * b3 * b4 := by
  subst eQ4 eQ3
  ring

/-- For step 4, which leads from form 4 back to form 1, a4·Q4 minus b4·Q1 equals the product of all forward coefficients minus the product of all reverse coefficients. -/
theorem four_form_row_sum_identity_step_four (a1 a2 a3 a4 b1 b2 b3 b4 Q1 Q4 : ℝ) (ha1 : 0 < a1) (ha2 : 0 < a2) (ha3 : 0 < a3)
    (ha4 : 0 < a4) (hb1 : 0 < b1) (hb2 : 0 < b2) (hb3 : 0 < b3) (hb4 : 0 < b4)
    (eQ1 : Q1 = a2 * a3 * a4 + b1 * a3 * a4 + b1 * b2 * a4 + b1 * b2 * b3)
    (eQ4 : Q4 = a1 * a2 * a3 + b4 * a2 * a3 + b4 * b1 * a3 + b4 * b1 * b2) :
    a4 * Q4 - b4 * Q1 = a1 * a2 * a3 * a4 - b1 * b2 * b3 * b4 := by
  subst eQ4 eQ1
  ring

end RowSumsOfTheChristiansenMatrix
